import Mathlib

/-!
# Precursor dose for coating a narrowing hole: a one-site model

A round hole of depth L is coated in cycles, each adding thickness u to its wall and using the precursor dose (pressure × time) that just saturates it. Transport is quasi-steady Knudsen diffusion; unsaturated wall is a perfect sink. The one-site model puts all uptake at mid-depth, with a moving wall that advances in proportion to coverage. Alternatives are a frozen wall (narrowing only after each dose) and a sharp saturation front descending a moving wall. The models' diameter and dose formulas are taken as given.

The constant As is (3/2)L²S√(2πμk_BT), with S molecules bound per area per cycle, molecular mass μ and temperature T. Further, x is the cumulative exposure, dd the initial diameter, Ms a cycle count (treated as real), and b the diameter after the last cycle considered. All variables are positive. Doses written with b are divided by As.
-/

open Real

namespace PrecursorDoseForCoatingANarrowing

/-- The one-site diameter d = 1/(1/dd + 2u·x/As) has derivative −2u·d²/As with respect to the cumulative exposure x. -/
theorem diameter_shrinks_with_exposure_as_its_square (u x dd As : ℝ) (hu : 0 < u) (hx : 0 < x) (hdd : 0 < dd) (hAs : 0 < As) :
    deriv (fun x ↦ 1 / (1 / dd + 2 * u * x / As)) x = (-2) * u * (1 / (1 / dd + 2 * u * x / As)) ^ 2 / As := by
  have hder : HasDerivAt (fun x ↦ 1 / (1 / dd + 2 * u * x / As)) _ x :=
    (hasDerivAt_const _ 1).fun_div ((((hasDerivAt_id' _).const_mul (2 * u)).div_const As).const_add (1 / dd)) (by positivity)
  rw [hder.deriv]
  field_simp
  ring

/-- For Ms cycles that narrow the hole from b + 2u·Ms to b, the one-site total dose divided by As, which is the increase in reciprocal diameter over 2u, equals Ms over the product of the initial and final diameters. -/
theorem one_site_total_dose_closed_form (b u Ms : ℝ) (hb : 0 < b) (hu : 0 < u) (hMs : 0 < Ms) :
    1 / (2 * u) * (1 / b - 1 / (b + 2 * u * Ms)) = Ms / ((b + 2 * u * Ms) * b) := by
  field_simp
  ring

/-- For a hole of initial diameter b + 2u(Ms + 1), the closed-form one-site totals after Ms + 1 and after Ms cycles differ by 1/(b(b + 2u)), the dose of the cycle that narrows it from b + 2u to b. All doses are divided by As. -/
theorem successive_total_doses_differ_by_cycle_dose (b u Ms : ℝ) (hb : 0 < b) (hu : 0 < u) (hMs : 0 < Ms) :
    (Ms + 1) / ((b + 2 * u * (Ms + 1)) * b) - Ms / ((b + 2 * u * (Ms + 1)) * (b + 2 * u)) = 1 / (b * (b + 2 * u)) := by
  field_simp
  ring

/-- For the cycle that narrows the hole from b + 2u to b, the frozen-wall dose As/(b + 2u)² is 1/(1 + 2u/b) times the one-site moving-wall dose As/(b(b + 2u)). -/
theorem frozen_wall_to_one_site_cycle_dose_ratio (b u : ℝ) (hb : 0 < b) (hu : 0 < u) :
    1 / (b + 2 * u) ^ 2 / (1 / (b * (b + 2 * u))) = 1 / (1 + 2 * u / b) := by
  field_simp

/-- For the cycle that narrows the hole from b + 2u to b, the dose As·(b + u)/b³ for a sharp saturation front is (1 + u/b)(1 + 2u/b) times the one-site moving-wall dose As/(b(b + 2u)). -/
theorem saturation_front_to_one_site_cycle_dose_ratio (b u : ℝ) (hb : 0 < b) (hu : 0 < u) :
    (b + u) / b ^ 3 / (1 / (b * (b + 2 * u))) = (1 + u / b) * (1 + 2 * u / b) := by
  field_simp

end PrecursorDoseForCoatingANarrowing
